import Mathlib

/-!
# Free energy and nucleation barrier of a box-shaped crystal on a substrate

A stress-free cubic crystal nucleus, a box with square base, sits on a flat, amorphous, rigid substrate and exchanges atoms with adatoms at fixed temperature and chemical potential. Edges and corners carry no energy, and the surface energies are constant. Free energies are relative to the bare substrate with its adatoms.

The base side is x and the height z. The free energies per area are ga for the crystal's facets, gs for the free substrate surface and gi for the interface. The adhesion w = ga + gs − gi is the reversible work per area of separating the interface; the nucleus is an island for w < 2·ga. The driving energy per crystal volume is q = m/om, where m is the chemical potential of the adatoms minus that of the bulk crystal and om the crystal volume per atom. P is the free energy at equilibrium proportion, and dl the thickness of one atomic layer.
-/

open Real

namespace FreeEnergyAndNucleationBarrierOf

/-- The free energy of the box, summed from its facets, the replaced substrate surface and the volume term, equals −q·x²·z + 4·ga·x·z + (2·ga − w)·x² with the adhesion w = ga + gs − gi. -/
theorem box_free_energy_in_terms_of_adhesion (ga q x z gi gs : ℝ) (hga : 0 < ga) (hq : 0 < q) (hx : 0 < x) (hz : 0 < z) (hgi : 0 < gi)
    (hgs : 0 < gs) :
    ga * (x ^ 2 + 4 * x * z) + (gi - gs) * x ^ 2 - q * x ^ 2 * z = (-q) * x ^ 2 * z + 4 * ga * x * z + (2 * ga - (ga + gs - gi)) * x ^ 2 := by
  ring

/-- At the critical base side 4·ga/q, the free energy of the box is 16·ga²·(2·ga − w)/q², whatever its height. -/
theorem free_energy_at_critical_base_for_any_height (ga w q z : ℝ) (hga : 0 < ga) (hw : 0 < w) (hq : 0 < q) (hz : 0 < z) :
    (-q) * (4 * ga / q) ^ 2 * z + 4 * ga * (4 * ga / q) * z + (2 * ga - w) * (4 * ga / q) ^ 2 = 16 * ga ^ 2 * (2 * ga - w) / q ^ 2 := by
  field_simp
  ring

/-- For a box with the equilibrium height (2·ga − w)·x/(2·ga), the free energy as a function of the base side is 3·(2·ga − w)·x² − q·(2·ga − w)·x³/(2·ga). -/
theorem free_energy_at_equilibrium_proportion (ga w q x P : ℝ) (hga : 0 < ga) (hw : 0 < w) (hq : 0 < q) (hx : 0 < x)
    (eP : P = (-q) * x ^ 2 * ((2 * ga - w) * x / (2 * ga)) + 4 * ga * x * ((2 * ga - w) * x / (2 * ga)) + (2 * ga - w) * x ^ 2) :
    P = 3 * (2 * ga - w) * x ^ 2 - q * (2 * ga - w) * x ^ 3 / (2 * ga) := by
  subst eP
  field_simp
  ring

/-- A box of equilibrium proportion has zero free energy when its base side is 6·ga/q. -/
theorem free_energy_zero_at_equilibrium_proportion (ga w q : ℝ) (hga : 0 < ga) (hw : 0 < w) (hq : 0 < q) :
    (-q) * (6 * ga / q) ^ 2 * ((2 * ga - w) * (6 * ga / q) / (2 * ga)) + 4 * ga * (6 * ga / q) * ((2 * ga - w) * (6 * ga / q) / (2 * ga)) + (2 * ga - w) * (6 * ga / q) ^ 2 = 0 := by
  field_simp
  ring

/-- A free cube of side 4·ga/q, with six facets and no substrate, has the free energy 32·ga³/q². -/
theorem free_cube_energy_at_critical_side (ga q : ℝ) (hga : 0 < ga) (hq : 0 < q) :
    6 * ga * (4 * ga / q) ^ 2 - q * (4 * ga / q) ^ 3 = 32 * ga ^ 3 / q ^ 2 := by
  field_simp
  ring

/-- The derivative of the barrier 16·ga²·(2·ga − w)·om²/m² with respect to the chemical potential difference m is −32·ga²·(2·ga − w)·om²/m³. -/
theorem barrier_derivative_wrt_chemical_potential_difference (ga w m om : ℝ) (hga : 0 < ga) (hw : 0 < w) (hm : 0 < m) (hom : 0 < om) :
    deriv (fun m ↦ 16 * ga ^ 2 * (2 * ga - w) * om ^ 2 / m ^ 2) m = (-32) * ga ^ 2 * (2 * ga - w) * om ^ 2 / m ^ 3 := by
  have hder : HasDerivAt (fun m ↦ 16 * ga ^ 2 * (2 * ga - w) * om ^ 2 / m ^ 2) _ m :=
    (hasDerivAt_const _ (16 * ga ^ 2 * (2 * ga - w) * om ^ 2)).fun_div ((hasDerivAt_id' _).fun_pow 2) (by positivity)
  rw [hder.deriv]
  field_simp
  ring

/-- A nucleus one atomic layer high with base side 2·ga·dl/(q·dl − 2·ga + w) has the free energy 4·ga²·dl²/(q·dl − 2·ga + w). -/
theorem single_layer_free_energy_at_critical_base (ga w q dl : ℝ) (hga : 0 < ga) (hw : 0 < w) (hq : 0 < q) (hdl : 0 < dl)
    (hne : q * dl - 2 * ga + w ≠ 0) :
    (-q) * (2 * ga * dl / (q * dl - 2 * ga + w)) ^ 2 * dl + 4 * ga * (2 * ga * dl / (q * dl - 2 * ga + w)) * dl + (2 * ga - w) * (2 * ga * dl / (q * dl - 2 * ga + w)) ^ 2 = 4 * ga ^ 2 * dl ^ 2 / (q * dl - 2 * ga + w) := by
  field_simp
  ring

/-- At the adhesion w = 2·ga − q·dl/2, the single-layer barrier 4·ga²·dl²/(q·dl − 2·ga + w) equals 8·ga²·dl/q. -/
theorem single_layer_barrier_at_crossover_adhesion (ga q dl : ℝ) (hga : 0 < ga) (hq : 0 < q) (hdl : 0 < dl)
    (hne : q * dl - 2 * ga + (2 * ga - q * dl / 2) ≠ 0) :
    4 * ga ^ 2 * dl ^ 2 / (q * dl - 2 * ga + (2 * ga - q * dl / 2)) = 8 * ga ^ 2 * dl / q := by
  grind

end FreeEnergyAndNucleationBarrierOf
